import Mathlib

/-!
# Annihilation of threading dislocations with unequal signs in a growing film

In a β-Ga₂O₃ film on sapphire, threading dislocations with Burgers vectors +b and −b have uniform densities pl and mi (lines per unit area). Only opposite signs annihilate, at kk·pl·mi events per unit area and thickness, with constant kk. No lines are created or transferred sideways, so the imbalance d = pl − mi, taken positive, is conserved. The variable y is the film thickness, measured from the plane where the total density ρ = pl + mi equals r0; derivatives are with respect to y. With Ks = kk/2, the rate equation is dρ/dy = −Ks·(ρ² − d²). The balanced density rb is its solution for equally numerous signs, and r1 is the first correction to rb, of order d². The full solution is ρ = d·(r0 + d·tanh(Ks·d·y))/(d + r0·tanh(Ks·d·y)).
-/

open Real

namespace AnnihilationOfThreadingDislocationsWithUnequal

/-- The rate of change −2·kk·pl·mi of the total density equals −kk/2 times the difference between the squared total density and the squared imbalance. -/
theorem total_rate_in_terms_of_total_and_imbalance (kk pl mi : ℝ) (hkk : 0 < kk) (hpl : 0 < pl) (hmi : 0 < mi) :
    (-2) * kk * pl * mi = (-(kk / 2)) * ((pl + mi) ^ 2 - (pl - mi) ^ 2) := by
  ring

/-- At positive thickness, the balanced density rb = r0/(1 + Ks·r0·y) has derivative −Ks·rb² with respect to thickness. -/
theorem balanced_density_obeys_quadratic_loss (y r0 Ks rb : ℝ) (hy : 0 < y) (hr0 : 0 < r0) (hKs : 0 < Ks)
    (erb : rb = r0 / (1 + Ks * r0 * y)) :
    deriv (fun y ↦ r0 / (1 + Ks * r0 * y)) y = (-Ks) * rb ^ 2 := by
  subst erb
  have hder : HasDerivAt (fun y ↦ r0 / (1 + Ks * r0 * y)) _ y :=
    (hasDerivAt_const _ r0).fun_div (((hasDerivAt_id' _).const_mul (Ks * r0)).const_add 1) (by positivity)
  rw [hder.deriv]
  field_simp
  ring

/-- At positive thickness, the first correction r1 = d²·((1 + u)³ − 1)/(3·r0·(1 + u)²), with u = Ks·r0·y, satisfies the linearized rate equation dr1/dy + 2·Ks·rb·r1 = Ks·d². -/
theorem first_correction_solves_linearized_rate_equation (y r0 d Ks r1 rb : ℝ) (hy : 0 < y) (hr0 : 0 < r0) (hd : 0 < d) (hKs : 0 < Ks)
    (er1 : r1 = d ^ 2 * ((1 + Ks * r0 * y) ^ 3 - 1) / (3 * r0 * (1 + Ks * r0 * y) ^ 2))
    (erb : rb = r0 / (1 + Ks * r0 * y)) :
    deriv (fun y ↦ d ^ 2 * ((1 + Ks * r0 * y) ^ 3 - 1) / (3 * r0 * (1 + Ks * r0 * y) ^ 2)) y + 2 * Ks * rb * r1 = Ks * d ^ 2 := by
  subst erb er1
  have hder : HasDerivAt (fun y ↦ d ^ 2 * ((1 + Ks * r0 * y) ^ 3 - 1) / (3 * r0 * (1 + Ks * r0 * y) ^ 2)) _ y :=
    ((((((hasDerivAt_id' _).const_mul (Ks * r0)).const_add 1).fun_pow 3).sub_const 1).const_mul (d ^ 2)).fun_div (((((hasDerivAt_id' _).const_mul (Ks * r0)).const_add 1).fun_pow 2).const_mul (3 * r0)) (by positivity)
  rw [hder.deriv]
  field_simp
  ring

/-- At zero thickness, the tanh expression for the total density equals the initial density r0. -/
theorem full_density_at_zero_thickness_eq_initial_density (r0 d Ks : ℝ) (hr0 : 0 < r0) (hd : 0 < d) (hKs : 0 < Ks)
    (hne : d + r0 * tanh (Ks * d * 0) ≠ 0) :
    d * (r0 + d * tanh (Ks * d * 0)) / (d + r0 * tanh (Ks * d * 0)) = r0 := by
  simp only [Real.sinh_eq, Real.cosh_eq, Real.tanh_eq_sinh_div_cosh]
  field_simp
  ring

end AnnihilationOfThreadingDislocationsWithUnequal
